# For idempotent P and Q, aP + bQ has the same rank as P + Q when a, b and a + b are nonzero

**Q:** Two molecular fragments have overlapping orbital spaces, with projectors P and Q. I add aP + bQ to a one-particle Hamiltonian as a level shift, and in a nonorthogonal basis the projector matrices need not be Hermitian. Does changing the strengths change how many independent states the shift term can produce?

**A:** Not while a, b and a + b stay nonzero. Take a second pair of weights c, d and set t = da − cb. Using only P² = P and Q² = Q, expand

[cd(a + b) + dtQ](aP + bQ) = acd(a + b) P + [bcd(a + b) + bdt] Q + adt QP

a(cP + dQ)[b(c + d) + tP] = [abc(c + d) + act] P + abd(c + d) Q + adt QP

The P coefficients agree because b(c + d) + t = d(a + b). The Q coefficients agree because c(a + b) + t = a(c + d). So the two left-hand sides are equal.

**Q:** There is still a factor on the right of cP + dQ.

**A:** It can be inverted up to a scalar:

[b(c + d) + tP][d(a + b) − tP] = bd(c + d)(a + b) + t[d(a + b) − b(c + d) − t]P

The last bracket is zero. Multiplying the earlier equality on the right by d(a + b) − tP therefore gives

abd(a + b)(c + d) (cP + dQ) = L(aP + bQ)S

with L = cd(a + b) + dtQ and S = d(a + b) − tP. Multiplication cannot raise rank, so if the scalar is nonzero, rank(cP + dQ) ≤ rank(aP + bQ). Taking c = d = 1, and then exchanging the two pairs, gives equality with P + Q.

**Q:** What are the states and projectors in the formal version?

**A:** States are complex vectors indexed by a finite type `n`, and operators are square matrices.

In Lean 4 with Mathlib:

```lean
import Mathlib

open Matrix
open scoped ComplexOrder

namespace WeightedProjectorSum

variable {n : Type*} [Fintype n] [DecidableEq n]
```

The shift term is a definition, with no condition on its arguments.

```lean
/-- The weighted sum `aP + bQ` of two operators on a finite-dimensional state space. -/
def weightedSum (a b : ℂ) (P Q : Matrix n n ℂ) : Matrix n n ℂ := a • P + b • Q
```

**Q:** And the step from factorisation to rank?

**A:** This lemma divides by the nonzero scalar `k`, then bounds the rank of a product by that of its middle factor.

```lean
/-- If a nonzero multiple of `B` factors through `A`, then `B` has at most the rank of `A`. -/
theorem rank_le_of_factor {A B L S : Matrix n n ℂ} {k : ℂ} (hk : k ≠ 0)
    (h : k • B = L * A * S) : B.rank ≤ A.rank := by
  have hB : B = (k⁻¹ • L) * A * S := by
    rw [smul_mul_assoc, smul_mul_assoc, ← h, smul_smul, inv_mul_cancel₀ hk, one_smul]
  rw [hB]
  exact (Matrix.rank_mul_le_left _ _).trans (Matrix.rank_mul_le_right _ _)
```

The identity comes next. `h1` is the first equality above and `h2` the inversion; in each, `simp` expands the products using idempotence and `module` compares coefficients.

```lean
/-- Exchange identity: for idempotent `P` and `Q`, a multiple of `cP + dQ` is obtained from
`aP + bQ` by multiplying with explicit operators on the left and on the right. -/
theorem exchange_identity {P Q : Matrix n n ℂ} (hP : IsIdempotentElem P)
    (hQ : IsIdempotentElem Q) (a b c d : ℂ) :
    (a * (b * (c + d) * (d * (a + b)))) • weightedSum c d P Q =
      ((c * d * (a + b)) • (1 : Matrix n n ℂ) + (d * (d * a - c * b)) • Q) *
        weightedSum a b P Q *
        ((d * (a + b)) • (1 : Matrix n n ℂ) - (d * a - c * b) • P) := by
  -- the left factor turns the weights (a, b) into (c, d), up to a right factor
  have h1 : ((c * d * (a + b)) • (1 : Matrix n n ℂ) + (d * (d * a - c * b)) • Q) *
      weightedSum a b P Q = a • (weightedSum c d P Q *
        ((b * (c + d)) • (1 : Matrix n n ℂ) + (d * a - c * b) • P)) := by
    simp only [weightedSum, mul_add, add_mul, smul_mul_assoc, mul_smul_comm,
      Matrix.mul_one, Matrix.one_mul, hP.eq, hQ.eq]
    module
  -- that right factor is inverted, up to a scalar, by another combination of 1 and P
  have h2 : ((b * (c + d)) • (1 : Matrix n n ℂ) + (d * a - c * b) • P) *
      ((d * (a + b)) • (1 : Matrix n n ℂ) - (d * a - c * b) • P) =
      (b * (c + d) * (d * (a + b))) • (1 : Matrix n n ℂ) := by
    simp only [mul_sub, add_mul, smul_mul_assoc, mul_smul_comm,
      Matrix.mul_one, Matrix.one_mul, hP.eq]
    module
  rw [h1, smul_mul_assoc, Matrix.mul_assoc, h2, mul_smul_comm, Matrix.mul_one, smul_smul]
```

Together they give the inequality for idempotent P and Q. It tolerates c = 0.

```lean
/-- The rank of `cP + dQ` is at most that of `aP + bQ` when `a`, `b`, `a + b`, `d` and `c + d`
are nonzero; the weight `c` may vanish. -/
theorem rank_weightedSum_le {P Q : Matrix n n ℂ} (hP : IsIdempotentElem P)
    (hQ : IsIdempotentElem Q) {a b c d : ℂ} (ha : a ≠ 0) (hb : b ≠ 0) (hab : a + b ≠ 0)
    (hd : d ≠ 0) (hcd : c + d ≠ 0) :
    (weightedSum c d P Q).rank ≤ (weightedSum a b P Q).rank :=
  rank_le_of_factor
    (mul_ne_zero ha (mul_ne_zero (mul_ne_zero hb hcd) (mul_ne_zero hd hab)))
    (exchange_identity hP hQ a b c d)
```

**Q:** Where is my claim?

**A:** Here. `IsIdempotentElem P` says P² = P; neither Hermiticity nor commutation is assumed. `le_antisymm` joins the two directions.

```lean
/-- For idempotent `P` and `Q`, not assumed Hermitian or commuting, and weights `a`, `b` with
`a`, `b` and `a + b` nonzero, `aP + bQ` has the same rank as `P + Q`. -/
theorem rank_weightedSum_eq_rank_add {P Q : Matrix n n ℂ} (hP : IsIdempotentElem P)
    (hQ : IsIdempotentElem Q) {a b : ℂ} (ha : a ≠ 0) (hb : b ≠ 0) (hab : a + b ≠ 0) :
    (weightedSum a b P Q).rank = (P + Q).rank := by
  have h11 : weightedSum 1 1 P Q = P + Q := by simp only [weightedSum, one_smul]
  have h2 : (1 : ℂ) + 1 ≠ 0 := by norm_num
  rw [← h11]
  -- the exchange works in both directions
  exact le_antisymm (rank_weightedSum_le hP hQ one_ne_zero one_ne_zero h2 hb hab)
    (rank_weightedSum_le hP hQ ha hb hab one_ne_zero h2)
```

Setting c = 0 and d = 1 compares the weighted sum with Q alone; both P and Q are still assumed idempotent.

```lean
/-- Adding a weighted projector `aP` to `bQ` never brings the rank below that of `Q` alone,
provided `a`, `b` and `a + b` are nonzero. -/
theorem rank_le_rank_weightedSum {P Q : Matrix n n ℂ} (hP : IsIdempotentElem P)
    (hQ : IsIdempotentElem Q) {a b : ℂ} (ha : a ≠ 0) (hb : b ≠ 0) (hab : a + b ≠ 0) :
    Q.rank ≤ (weightedSum a b P Q).rank := by
  have h01 : weightedSum 0 1 P Q = Q := by
    simp only [weightedSum, zero_smul, one_smul, zero_add]
  have h := rank_weightedSum_le hP hQ (c := 0) (d := 1) ha hb hab one_ne_zero
    (by norm_num)
  rwa [h01] at h
```

**Q:** Is `rank` then the number of states spanned by the two fragments together?

**A:** Not always, if the projectors are oblique: it is the dimension of the range of the sum, which can be smaller than that of the joint span. For Hermitian projectors the kernel settles the matter. Suppose aPx + bQx = 0 and put u = Px. Then u is a multiple of Qx, so Pu = u and Qu = u. Hermiticity gives ⟨u|Px⟩ = ⟨u|Qx⟩ = ⟨u|x⟩, hence

(a + b)⟨u|x⟩ = 0

Thus ⟨u|u⟩ = ⟨u|Px⟩ = ⟨u|x⟩ = 0, so Px = 0, and then Qx = 0. The kernel is therefore the common kernel of P and Q. For Hermitian projectors this is the orthogonal complement of the joint span of their ranges, so the rank is the dimension of that span.

In the proof, `key` is the overlap step. `IsHermitian` means equality with the conjugate transpose, so this part presumes an orthonormal basis. A change of basis leaves the rank unchanged, so for orthogonal projectors the rank is still the dimension of the joint span when their matrices are written in a nonorthogonal basis.

```lean
omit [DecidableEq n] in
/-- For Hermitian projectors and weights with `a`, `b`, `a + b` nonzero, a state is annihilated
by `aP + bQ` exactly when both `P` and `Q` annihilate it. -/
theorem hermitian_weightedSum_mulVec_eq_zero_iff {P Q : Matrix n n ℂ}
    (hP : IsIdempotentElem P) (hQ : IsIdempotentElem Q)
    (hPH : P.IsHermitian) (hQH : Q.IsHermitian)
    {a b : ℂ} (ha : a ≠ 0) (hb : b ≠ 0) (hab : a + b ≠ 0) (x : n → ℂ) :
    weightedSum a b P Q *ᵥ x = 0 ↔ P *ᵥ x = 0 ∧ Q *ᵥ x = 0 := by
  have hsum : weightedSum a b P Q *ᵥ x = a • (P *ᵥ x) + b • (Q *ᵥ x) := by
    simp only [weightedSum, Matrix.add_mulVec, Matrix.smul_mulVec]
  rw [hsum]
  constructor
  · intro h
    -- the vector P x is a multiple of Q x, so it lies in both ranges
    have hu : P *ᵥ x = (-(b / a)) • (Q *ᵥ x) := by
      ext i
      have e : a * (P *ᵥ x) i + b * (Q *ᵥ x) i = 0 := congrFun h i
      have hdiv : a * (b / a) = b := by field_simp
      change (P *ᵥ x) i = -(b / a) * (Q *ᵥ x) i
      apply mul_left_cancel₀ ha
      linear_combination e + (Q *ᵥ x) i * hdiv
    have hPu : P *ᵥ (P *ᵥ x) = P *ᵥ x := by rw [Matrix.mulVec_mulVec, hP.eq]
    have hQu : Q *ᵥ (P *ᵥ x) = P *ᵥ x := by
      rw [hu, Matrix.mulVec_smul, Matrix.mulVec_mulVec, hQ.eq]
    -- a Hermitian operator that fixes u can be dropped from an overlap with u
    have key : ∀ (H : Matrix n n ℂ) (u : n → ℂ), H.IsHermitian → H *ᵥ u = u →
        star u ⬝ᵥ (H *ᵥ x) = star u ⬝ᵥ x := by
      intro H u hH hfix
      have hs : star u ᵥ* H = star u := by
        have h3 := Matrix.star_mulVec H u
        rw [hH.eq, hfix] at h3
        exact h3.symm
      rw [Matrix.dotProduct_mulVec, hs]
    have k1 := key P (P *ᵥ x) hPH hPu
    have k2 := key Q (P *ᵥ x) hQH hQu
    have h4 := congrArg (fun v => star (P *ᵥ x) ⬝ᵥ v) h
    simp only [dotProduct_add, dotProduct_smul, dotProduct_zero, smul_eq_mul] at h4
    rw [k1, k2, ← add_mul] at h4
    have h5 := (mul_eq_zero.mp h4).resolve_left hab
    have hPx : P *ᵥ x = 0 := dotProduct_star_self_eq_zero.mp (k1.trans h5)
    rw [hPx, smul_zero, zero_add] at h
    exact ⟨hPx, (smul_eq_zero.mp h).resolve_left hb⟩
  · rintro ⟨h1, h2⟩
    rw [h1, h2, smul_zero, smul_zero, add_zero]
```

**Q:** Why exclude a + b = 0?

**A:** With P = Q ≠ 0 and a = −b ≠ 0, the shift cancels completely, while P + P keeps the rank of P.

```lean
/-- With opposite weights on two equal operators the weighted sum has rank zero, whereas the
plain sum keeps the rank of the operator. -/
theorem opposite_weights_rank (a : ℂ) (P : Matrix n n ℂ) :
    (weightedSum a (-a) P P).rank = 0 ∧ (P + P).rank = P.rank := by
  constructor
  · have h : weightedSum a (-a) P P = 0 := by
      simp only [weightedSum, neg_smul, add_neg_cancel]
    rw [h, Matrix.rank_zero]
  · apply le_antisymm
    · apply rank_le_of_factor (k := 1) (L := (2 : ℂ) • 1) (S := 1) one_ne_zero
      simp only [one_smul, Matrix.mul_one, two_smul]
      rw [add_mul, Matrix.one_mul]
    · apply rank_le_of_factor (k := 2) (L := 1) (S := 1) two_ne_zero
      simp only [Matrix.one_mul, Matrix.mul_one, two_smul]
```

**Q:** Show me an oblique case with numbers.

**A:** Write matrices by rows and take P = [1, 0; 1, 0] and Q = [1, 0; −1, 0]. Both are idempotent, and PQ = P differs from QP = Q. For a = 3, b = 1,

3P + Q = [4, 0; 2, 0],  P + Q = [2, 0; 0, 0]

Both have rank 1, but the normalised range vectors are (2, 1)/√5 and (1, 0). The weights turn the range without changing its dimension. The separate ranges, along (1, 1)/√2 and (1, −1)/√2, span two dimensions, which is the gap between rank and joint span. The file checks the pair and its sum for arbitrary weights, entry by entry.

```lean
/-- Two explicit oblique projectors on a two-level space that do not commute, together with
their weighted sum for arbitrary weights. -/
theorem oblique_pair_witness (a b : ℂ) :
    IsIdempotentElem (!![1, 0; 1, 0] : Matrix (Fin 2) (Fin 2) ℂ) ∧
    IsIdempotentElem (!![1, 0; -1, 0] : Matrix (Fin 2) (Fin 2) ℂ) ∧
    (!![1, 0; 1, 0] : Matrix (Fin 2) (Fin 2) ℂ) * !![1, 0; -1, 0] ≠
      !![1, 0; -1, 0] * !![1, 0; 1, 0] ∧
    weightedSum a b !![1, 0; 1, 0] !![1, 0; -1, 0] = !![a + b, 0; a - b, 0] := by
  refine ⟨?_, ?_, ?_, ?_⟩
  · simp [IsIdempotentElem]
  · simp [IsIdempotentElem]
  · intro h
    have h10 := congrFun (congrFun h 1) 0
    norm_num [Matrix.mul_apply, Fin.sum_univ_succ] at h10
  · ext i j
    fin_cases i <;> fin_cases j <;> simp [weightedSum, sub_eq_add_neg]

end WeightedProjectorSum
```

**Q:** So what may I conclude about my level shift?

**A:** In a finite one-particle basis and exact arithmetic, reweighting two projectors within these conditions leaves the rank of the shift term alone. Its eigenvalues, and its numerical rank at a given tolerance, may still change.

```lean
#print axioms WeightedProjectorSum.rank_weightedSum_eq_rank_add
#print axioms WeightedProjectorSum.rank_le_rank_weightedSum
#print axioms WeightedProjectorSum.hermitian_weightedSum_mulVec_eq_zero_iff
#print axioms WeightedProjectorSum.opposite_weights_rank
```

```
'WeightedProjectorSum.rank_weightedSum_eq_rank_add' depends on axioms: [propext, Classical.choice, Quot.sound]
'WeightedProjectorSum.rank_le_rank_weightedSum' depends on axioms: [propext, Classical.choice, Quot.sound]
'WeightedProjectorSum.hermitian_weightedSum_mulVec_eq_zero_iff' depends on axioms: [propext, Classical.choice, Quot.sound]
'WeightedProjectorSum.opposite_weights_rank' depends on axioms: [propext, Classical.choice, Quot.sound]
```
